import Mathlib

/-!
# Hybridisation function and Korringa product of a magnetic impurity

An impurity orbital hybridises with a flat conduction band extending from −D to D, with hybridisation width Δ. At the imaginary energy iy, measured from the Fermi level, the hybridisation function is F(iy) = −(2iΔ/π) arctan(D/y).

The impurity's nucleus, of spin 1/2, couples to the impurity spin S by A I·S, with A an energy. X is the static response d⟨S_z⟩/dh to a field h in energy units, ge1 and gn1 are the gyromagnetic ratios in the Zeeman terms hb·ge1·B·S_z and −hb·gn1·B·I_z, hb is the reduced Planck constant and kb the Boltzmann constant. Two premises hold at low temperature T: the fractional shift of the nuclear splitting is K = ge1·A·X/gn1, and the nuclear relaxation rate divided by temperature is 1/(T₁T) = (2·kb·A²/hb²)·2π·hb·X², where the Shiba relation supplies the factor 2π·hb·X².
-/

open Real

namespace HybridisationFunctionAndKorringaProductOf

/-- For y > 0, the derivative of the hybridisation function F with respect to its complex argument, taken at iy and in units of Δ/π, is 2D/(D² + y²). -/
theorem hybridisation_function_derivative_on_imaginary_axis (y D : ℝ) (hy : 0 < y) (hD : 0 < D) :
    (-2) * deriv (fun y ↦ arctan (D / y)) y = 2 * D / (D ^ 2 + y ^ 2) := by
  have hder : HasDerivAt (fun y ↦ arctan (D / y)) _ y :=
    ((hasDerivAt_const _ D).fun_div (hasDerivAt_id' _) (by positivity)).arctan
  rw [hder.deriv]
  field_simp
  ring

/-- With the given shift K and the given 1/(T₁T), the Korringa product K²T₁T equals hb·ge1²/(4π·kb·gn1²). The coupling A and the static response X cancel. -/
theorem korringa_product_from_shift_and_relaxation (A X ge1 gn1 hb kb : ℝ) (hA : 0 < A) (hX : 0 < X) (hge1 : 0 < ge1) (hgn1 : 0 < gn1)
    (hhb : 0 < hb) (hkb : 0 < kb) :
    (ge1 * A * X / gn1) ^ 2 / (2 * kb * A ^ 2 / hb ^ 2 * 2 * π * hb * X ^ 2) = hb * ge1 ^ 2 / (4 * π * kb * gn1 ^ 2) := by
  field_simp
  ring

end HybridisationFunctionAndKorringaProductOf
